import Mathlib

/-!
# A 2π pulse in a detuned resonant absorber

A light pulse with field envelope ℰ crosses a slab of two-level defects with transition dipole d, all initially in the ground state. Decay and dephasing are neglected; the rotating-wave and slow-envelope approximations hold. The Rabi frequency is Omp = dℰ/ħ = 2/(ta·cosh X), where ta is the pulse's time parameter and X (also x) is (t − s·z)/ta at time t and depth z. The inverse pulse velocity is s; in the bare host of index n it is q = n/c. K = Nωd²/(2nε₀ħc), with defect density N and light frequency ω.

D is the detuning (transition minus light frequency) times ta, Fb the excited fraction at the pulse peak, and vb the dipole component lagging the field by 90°, in units of d. wp is the excited minus ground population for equal classes at detunings ±dd. G is the half width at half maximum of a Lorentzian line replacing this pair.
-/

open Real

namespace APulseInADetunedResonant

/-- The dipole component in phase with the field, 2·Fb·D/cosh x in units of d, satisfies its Bloch equation: its derivative with respect to x is D·vb. -/
theorem in_phase_dipole_satisfies_bloch_equation (D x Fb vb : ℝ) (hne : 1 + D ^ 2 ≠ 0) (eFb : Fb = 1 / (1 + D ^ 2))
    (evb : vb = (-2) * Fb * tanh x / cosh x) :
    deriv (fun x ↦ 2 * (1 / (1 + D ^ 2)) * D / cosh x) x = D * vb := by
  subst evb eFb
  have hder : HasDerivAt (fun x ↦ 2 * (1 / (1 + D ^ 2)) * D / cosh x) _ x :=
    (hasDerivAt_const _ (2 * (1 / (1 + D ^ 2)) * D)).fun_div (hasDerivAt_id' _).cosh (by positivity)
  rw [hder.deriv]
  simp only [Real.sinh_eq, Real.cosh_eq, Real.tanh_eq_sinh_div_cosh]
  field_simp
  ring

/-- The excited minus ground population of a detuning class, −1 + 2·Fb/cosh² x, satisfies its Bloch equation: its derivative with respect to x is 2·vb/cosh x. -/
theorem population_difference_satisfies_bloch_equation (D x Fb vb : ℝ) (hne : 1 + D ^ 2 ≠ 0) (eFb : Fb = 1 / (1 + D ^ 2))
    (evb : vb = (-2) * Fb * tanh x / cosh x) :
    deriv (fun x ↦ (-1) + 2 * (1 / (1 + D ^ 2)) / (cosh x) ^ 2) x = 2 * vb / cosh x := by
  subst evb eFb
  have hder : HasDerivAt (fun x ↦ (-1) + 2 * (1 / (1 + D ^ 2)) / (cosh x) ^ 2) _ x :=
    ((hasDerivAt_const _ (2 * (1 / (1 + D ^ 2)))).fun_div ((hasDerivAt_id' _).cosh.fun_pow 2) (by positivity)).const_add (-1)
  rw [hder.deriv]
  simp only [Real.sinh_eq, Real.cosh_eq, Real.tanh_eq_sinh_div_cosh]
  field_simp
  ring

/-- With the extra delay per unit length s − q = K·ta²/(1 + dd²·ta²), the pulse in the two detuning classes obeys the energy relation (s − q)·Omp²/2 = K·(wp + 1). -/
theorem delay_times_pulse_intensity_eq_stored_excitation (z t q K ta dd s X Omp wp : ℝ) (hz : 0 < z) (ht : 0 < t) (hq : 0 < q) (hK : 0 < K)
    (hta : 0 < ta) (hdd : 0 < dd) (es : s = q + K * ta ^ 2 / (1 + dd ^ 2 * ta ^ 2))
    (eX : X = (t - s * z) / ta) (eOmp : Omp = 2 / (ta * cosh X))
    (ewp : wp = (-1) + 2 / ((cosh X) ^ 2 * (1 + dd ^ 2 * ta ^ 2))) :
    (s - q) * Omp ^ 2 / 2 = K * (wp + 1) := by
  subst ewp eOmp eX es
  field_simp
  ring

/-- For the Lorentzian line, the extra delay per unit length K·ta²/(1 + G·ta) has the logarithmic slope (2 + G·ta)/(1 + G·ta) with respect to ta. -/
theorem lorentzian_delay_logarithmic_slope (K ta G : ℝ) (hK : 0 < K) (hta : 0 < ta) (hG : 0 < G) :
    ta * deriv (fun ta ↦ log (K * ta ^ 2 / (1 + G * ta))) ta = (2 + G * ta) / (1 + G * ta) := by
  have hder : HasDerivAt (fun ta ↦ log (K * ta ^ 2 / (1 + G * ta))) _ ta :=
    ((((hasDerivAt_id' _).fun_pow 2).const_mul K).fun_div (((hasDerivAt_id' _).const_mul G).const_add 1) (by positivity)).log (by positivity)
  rw [hder.deriv]
  field_simp
  ring

end APulseInADetunedResonant
